import Mathlib

/-!
# King-plot sensitivity factor for a Yukawa electron–neutron force in a hydrogenic model

A Yukawa electron–neutron potential proportional to e^(−r/L)/r, with range L, adds to isotope shifts and can bend the King plot of two lines. The model is one nonrelativistic electron bound by charge number ζ, with length scale b = a₀/ζ (a₀ the Bohr radius), treated to first order. Line 1 is 1s→2s and line 2 is 1s→2p; their field-shift coefficients obey F₁ = (7/8)F₂.

Here x = L/b > 0. Y1s, Y2s and Y2p are b⟨e^(−r/L)/r⟩ in the respective states; their closed forms are taken as premises. Xone = Y2s − Y1s and Xtwo = Y2p − Y1s equal bX₁ and bX₂, where Xᵢ is the change of ⟨e^(−r/L)/r⟩ in line i. Dx denotes x⁴(31 + 60x + 12x²)/[32(1 + x)⁴(1 + 2x)²]. The King plot's bending is proportional to F₁X₂ − F₂X₁ = (F₂/b)[(7/8)Xtwo − Xone].
-/

open Real

namespace KingPlotSensitivityFactorForA

/-- For every x > 0, the combination (7/8)Xtwo − Xone of the dimensionless Yukawa shift coefficients of the lines 1s→2p and 1s→2s equals the rational function Dx. -/
theorem yukawa_line_shift_combination_closed_form (x Dx Y1s Y2s Xone Y2p Xtwo : ℝ) (hx : 0 < x)
    (eDx : Dx = x ^ 4 * (31 + 60 * x + 12 * x ^ 2) / (32 * (1 + x) ^ 4 * (1 + 2 * x) ^ 2))
    (eY1s : Y1s = 4 * x ^ 2 / (1 + 2 * x) ^ 2)
    (eY2s : Y2s = x ^ 2 * (2 + x ^ 2) / (4 * (1 + x) ^ 4)) (eXone : Xone = Y2s - Y1s)
    (eY2p : Y2p = x ^ 4 / (4 * (1 + x) ^ 4)) (eXtwo : Xtwo = Y2p - Y1s) :
    7 * Xtwo / 8 - Xone = Dx := by
  subst eXtwo eY2p eXone eY2s eY1s eDx
  field_simp
  ring

/-- For every x > 0, the combination (1/8)Y1s + (7/8)Y2p − Y2s of the dimensionless Yukawa expectation values of the three levels equals the rational function Dx. -/
theorem yukawa_level_expectation_combination_closed_form (x Dx Y1s Y2p Y2s : ℝ) (hx : 0 < x)
    (eDx : Dx = x ^ 4 * (31 + 60 * x + 12 * x ^ 2) / (32 * (1 + x) ^ 4 * (1 + 2 * x) ^ 2))
    (eY1s : Y1s = 4 * x ^ 2 / (1 + 2 * x) ^ 2) (eY2p : Y2p = x ^ 4 / (4 * (1 + x) ^ 4))
    (eY2s : Y2s = x ^ 2 * (2 + x ^ 2) / (4 * (1 + x) ^ 4)) :
    Y1s / 8 + 7 * Y2p / 8 - Y2s = Dx := by
  subst eY2s eY2p eY1s eDx
  field_simp
  ring

end KingPlotSensitivityFactorForA
